import Mathlib

/-!
# Bound-electron g factor: radial Dirac identities and the Uehling mass derivative

An electron of mass mm is bound to a static nucleus, with aa = Zα and ħ = c = 1. At radius r, Gs and Fs are its upper and lower radial Dirac components, dG and dF their r-derivatives, Vs the potential energy, En the energy including rest mass, and kap the Dirac number κ. Gz and Fz are the point-nucleus components at energy Ez. The radial Dirac equations are premises.

For ns states, a mass-independent perturbation shifting the energy by δE shifts g by (4/3)∂δE/∂mm. Ms is the Uehling potential's loop lepton mass.

Inside a charged shell of radius R the potential energy is −aa/R, and y = r/R. Neglecting energy and mass there, ns states obey dG/dy − G/y = aa·F and dF/dy + F/y = −aa·G, where G and F are the upper and lower components. Fsh denotes cos(aa·y) − sin(aa·y)/(aa·y).
-/

open Real

namespace BoundElectronGFactorRadialDirac

/-- The radial Dirac equations imply Gs·dG + Fs·dF + kap·(Gs² − Fs²)/r = 2·mm·Gs·Fs, in which neither the energy nor the potential appears. -/
theorem radial_dirac_identity_without_energy_and_potential (r mm En Gs Fs Vs kap dF dG : ℝ) (hr : 0 < r) (hmm : 0 < mm) (hEn : 0 < En)
    (edF : dF = kap * Fs / r - (En - mm - Vs) * Gs)
    (edG : dG = (-kap) * Gs / r + (En + mm - Vs) * Fs) :
    Gs * dG + Fs * dF + kap * (Gs ^ 2 - Fs ^ 2) / r = 2 * mm * Gs * Fs := by
  subst edG edF
  ring

/-- The lowest-order 1s Uehling energy shift divided by α is the density at the origin, (aa·mm)³/π, times (−aa/(3π))·4π/(5·Ms²). Four thirds of its derivative with respect to mm, at fixed Ms and aa, equals −(16/15)·aa⁴·mm²/(π·Ms²). -/
theorem uehling_g_shift_from_mass_derivative (mm Ms aa : ℝ) (hmm : 0 < mm) (hMs : 0 < Ms) (haa : 0 < aa) :
    4 / 3 * deriv (fun mm ↦ (aa * mm) ^ 3 / π * ((-aa) / (3 * π)) * 4 * π / (5 * Ms ^ 2)) mm = (-16) / 15 * aa ^ 4 * mm ^ 2 / (π * Ms ^ 2) := by
  have hder : HasDerivAt (fun mm ↦ (aa * mm) ^ 3 / π * ((-aa) / (3 * π)) * 4 * π / (5 * Ms ^ 2)) _ mm :=
    (((((((hasDerivAt_id' _).const_mul aa).fun_pow 3).div_const π).mul_const ((-aa) / (3 * π))).mul_const 4).mul_const π).div_const (5 * Ms ^ 2)
  rw [hder.deriv]
  field_simp
  ring

/-- For two solutions with the same potential, mass and kap at energies En and Ez, the r-derivative of Gz·Fs − Fz·Gs, written out with the product rule and the radial Dirac equations, equals −(En − Ez)·(Gz·Gs + Fz·Fs). -/
theorem wronskian_derivative_eq_neg_energy_difference_mul_overlap_density (r mm En Gs Fs Gz Fz Vs kap Ez dF dG : ℝ) (hr : 0 < r) (hmm : 0 < mm) (hEn : 0 < En)
    (edF : dF = kap * Fs / r - (En - mm - Vs) * Gs)
    (edG : dG = (-kap) * Gs / r + (En + mm - Vs) * Fs) :
    ((-kap) * Gz / r + (Ez + mm - Vs) * Fz) * Fs + Gz * dF - (kap * Fz / r - (Ez - mm - Vs) * Gz) * Gs - Fz * dG = (-(En - Ez)) * (Gz * Gs + Fz * Fs) := by
  subst edG edF
  ring

/-- For y > 0, the pair G = sin(aa·y), F = Fsh satisfies dG/dy − G/y = aa·F, the first radial equation inside the shell with energy and mass neglected. -/
theorem shell_interior_solves_upper_radial_equation (y aa Fsh : ℝ) (hy : 0 < y) (haa : 0 < aa)
    (eFsh : Fsh = cos (aa * y) - sin (aa * y) / (aa * y)) :
    deriv (fun y ↦ sin (aa * y)) y - sin (aa * y) / y = aa * Fsh := by
  subst eFsh
  have hder : HasDerivAt (fun y ↦ sin (aa * y)) _ y :=
    ((hasDerivAt_id' _).const_mul aa).sin
  rw [hder.deriv]
  field_simp

/-- For y > 0, the pair G = sin(aa·y), F = Fsh satisfies dF/dy + F/y = −aa·G, the second radial equation inside the shell with energy and mass neglected. -/
theorem shell_interior_solves_lower_radial_equation (y aa Fsh : ℝ) (hy : 0 < y) (haa : 0 < aa)
    (eFsh : Fsh = cos (aa * y) - sin (aa * y) / (aa * y)) :
    deriv (fun y ↦ cos (aa * y) - sin (aa * y) / (aa * y)) y + Fsh / y = (-aa) * sin (aa * y) := by
  subst eFsh
  have hder : HasDerivAt (fun y ↦ cos (aa * y) - sin (aa * y) / (aa * y)) _ y :=
    ((hasDerivAt_id' _).const_mul aa).cos.fun_sub (((hasDerivAt_id' _).const_mul aa).sin.fun_div ((hasDerivAt_id' _).const_mul aa) (by positivity))
  rw [hder.deriv]
  field_simp
  ring

end BoundElectronGFactorRadialDirac
